import Mathlib

/-!
# Electron dose for a thin film: response to beam energy and mean excitation energy

Fast electrons of kinetic energy E cross a thin film of mean excitation energy J in straight lines. Bethe's nonrelativistic law is assumed, with L = ln(bE/J) and b = √(e/2), where e is Euler's number. At fixed deposited energy density and electron density, the charge dose per area is then Q ∝ E/L.

In dose_exponent_in_energy, x = bE/J. In dose_ratio_response_to_excitation_energy, two beam energies E₁ < E₂ are compared: x = J/J₀ with a fixed reference energy J₀, lam = ln(bE₁/J₀) and y = ln(E₂/E₁), so that lam − log x = L₁ and lam + y − log x = L₂. In dose_exponent_with_relativistic_correction, tau = E/(mc²) with the electron mass m and the speed of light c, and lam = ln(b·mc²/J), so that lam + log tau = L.
-/

open Real

namespace ElectronDoseForAThinFilm

/-- The local exponent d ln Q/d ln E of the nonrelativistic dose Q ∝ E/L at fixed J is 1 − 1/L. -/
theorem dose_exponent_in_energy (x : ℝ) (hx : 0 < x) (hne : x / log x ≠ 0) (hne1 : log x ≠ 0) :
    x * deriv (fun x ↦ x / log x) x / (x / log x) = 1 - 1 / log x := by
  have hder : HasDerivAt (fun x ↦ x / log x) _ x :=
    (hasDerivAt_id' _).fun_div ((hasDerivAt_id' _).log (by positivity)) hne1
  rw [hder.deriv]
  field_simp

/-- At fixed beam energies, the dose ratio Q₂/Q₁ ∝ L₁/L₂ has the logarithmic derivative −ln(E₂/E₁)/(L₁L₂) with respect to ln J. -/
theorem dose_ratio_response_to_excitation_energy (x y lam : ℝ) (hx : 0 < x) (hy : 0 < y) (hlam : 0 < lam) (hne : lam - log x ≠ 0)
    (hne1 : lam + y - log x ≠ 0) (hne2 : (lam - log x) * (lam + y - log x) ≠ 0) :
    x * deriv (fun x ↦ (lam - log x) / (lam + y - log x)) x * (lam + y - log x) / (lam - log x) = (-y) / ((lam - log x) * (lam + y - log x)) := by
  have hder : HasDerivAt (fun x ↦ (lam - log x) / (lam + y - log x)) _ x :=
    (((hasDerivAt_id' _).log (by positivity)).const_sub lam).fun_div (((hasDerivAt_id' _).log (by positivity)).const_sub (lam + y)) hne1
  rw [hder.deriv]
  field_simp
  ring

/-- If the logarithm of the dose is, up to a constant, ln tau − ln L with the first-order relativistic correction −3tau/2 + 3tau/(4L) added, its derivative with respect to ln tau is 1 − 1/L − (3tau/2)(1 − 1/(2L) + 1/(2L²)). -/
theorem dose_exponent_with_relativistic_correction (tau lam : ℝ) (htau : 0 < tau) (hlam : 0 < lam) (hne : 4 * (lam + log tau) ≠ 0)
    (hne1 : lam + log tau ≠ 0) (hne2 : 2 * (lam + log tau) ≠ 0)
    (hne3 : 2 * (lam + log tau) ^ 2 ≠ 0) :
    tau * deriv (fun tau ↦ log tau - log (lam + log tau) - 3 * tau / 2 + 3 * tau / (4 * (lam + log tau))) tau = 1 - 1 / (lam + log tau) - 3 * tau / 2 * (1 - 1 / (2 * (lam + log tau)) + 1 / (2 * (lam + log tau) ^ 2)) := by
  have hder : HasDerivAt (fun tau ↦ log tau - log (lam + log tau) - 3 * tau / 2 + 3 * tau / (4 * (lam + log tau))) _ tau :=
    ((((hasDerivAt_id' _).log (by positivity)).fun_sub ((((hasDerivAt_id' _).log (by positivity)).const_add lam).log hne1)).fun_sub (((hasDerivAt_id' _).const_mul 3).div_const 2)).fun_add (((hasDerivAt_id' _).const_mul 3).fun_div ((((hasDerivAt_id' _).log (by positivity)).const_add lam).const_mul 4) hne)
  rw [hder.deriv]
  field_simp
  ring

end ElectronDoseForAThinFilm
